import Mathlib

/-!
# Resin core constants from the thermal expansion of copper-clad laminates

A resin core (B) is bonded symmetrically between copper planes (A) and warmed uniformly; the layers are isotropic, linearly elastic and free of external force. EA, EB are Young's moduli; nuA, nuB Poisson ratios; aA, aB expansion coefficients; MAs, MBs biaxial moduli E/(1−ν); kcs (copper), kBs (core) Poisson factors 2ν/(1−ν). Ks, Gs, nuKG are copper's bulk modulus, shear modulus and Poisson ratio. xs is the copper-to-core thickness ratio, apS the laminate's in-plane expansion coefficient.

With Dsy = aB−aA, msy = MBs/MAs, gS = 1+xs/msy and κ = kBs−msy·kcs, the laminate's expansion coefficients exceed aA by uS = Dsy/gS in-plane and by w = (Dsy+κ(Dsy−uS))/(1+xs) through the thickness. For one measured coupon, y2, v2, ws are xs, uS, w; kinv is κ inferred from them. ksy is κ, except in the Poisson-ratio derivative, where it is kBs. Esy is EB/MAs.
-/

open Real

namespace ResinCoreConstantsFromTheThermal

/-- If the in-plane coefficient apS is the mean of aA and aB weighted by thickness and biaxial modulus, the in-plane forces in copper and core balance: xs·MAs·(apS − aA) = MBs·(aB − apS). -/
theorem weighted_mean_expansion_balances_in_plane_forces (nuA nuB EA EB aA aB xs MAs MBs apS : ℝ) (hnuA : 0 < nuA) (hnuB : 0 < nuB) (hEA : 0 < EA)
    (hEB : 0 < EB) (haA : 0 < aA) (haB : 0 < aB) (hxs : 0 < xs) (hne : 1 - nuA ≠ 0)
    (hne1 : 1 - nuB ≠ 0) (hne2 : xs * MAs + MBs ≠ 0) (eMAs : MAs = EA / (1 - nuA))
    (eMBs : MBs = EB / (1 - nuB))
    (eapS : apS = (xs * MAs * aA + MBs * aB) / (xs * MAs + MBs)) :
    xs * MAs * (apS - aA) = MBs * (aB - apS) := by
  subst eapS eMBs eMAs
  grind

/-- With the isotropic Poisson ratio nuKG = (3Ks − 2Gs)/(2(3Ks + Gs)), the Poisson factor 2·nuKG/(1 − nuKG) equals 2(3Ks − 2Gs)/(3Ks + 4Gs). -/
theorem poisson_factor_from_bulk_and_shear_moduli (Ks Gs nuKG : ℝ) (hKs : 0 < Ks) (hGs : 0 < Gs) (hne : 1 - nuKG ≠ 0)
    (enuKG : nuKG = (3 * Ks - 2 * Gs) / (2 * (3 * Ks + Gs))) :
    2 * nuKG / (1 - nuKG) = 2 * (3 * Ks - 2 * Gs) / (3 * Ks + 4 * Gs) := by
  subst enuKG
  grind

/-- The Poisson ratio of the core is recovered from its Poisson factor as nuB = kBs/(2 + kBs). -/
theorem poisson_ratio_from_poisson_factor (nuB kBs : ℝ) (hnuB : 0 < nuB) (hne : 1 - nuB ≠ 0) (hne1 : 2 + kBs ≠ 0)
    (ekBs : kBs = 2 * nuB / (1 - nuB)) :
    kBs / (2 + kBs) = nuB := by
  subst ekBs
  field_simp
  ring

/-- Young's modulus of the core is recovered from its biaxial modulus and Poisson factor as EB = 2·MBs/(2 + kBs). -/
theorem young_modulus_from_biaxial_modulus_and_poisson_factor (nuB EB MBs kBs : ℝ) (hnuB : 0 < nuB) (hEB : 0 < EB) (hne : 1 - nuB ≠ 0)
    (hne1 : 2 + kBs ≠ 0) (eMBs : MBs = EB / (1 - nuB)) (ekBs : kBs = 2 * nuB / (1 - nuB)) :
    2 * MBs / (2 + kBs) = EB := by
  subst ekBs eMBs
  field_simp
  ring

/-- The inferred κ = ((1 + y2)·ws − Dsy)/(Dsy − v2) has derivative (1 + y2)/(Dsy − v2) with respect to the thickness reading ws, at fixed Dsy, v2 and y2. -/
theorem inferred_kappa_deriv_thickness_reading (Dsy y2 v2 ws : ℝ) (hDsy : 0 < Dsy) (hy2 : 0 < y2) (hv2 : 0 < v2) (hws : 0 < ws)
    (hne : Dsy - v2 ≠ 0) :
    deriv (fun ws ↦ ((1 + y2) * ws - Dsy) / (Dsy - v2)) ws = (1 + y2) / (Dsy - v2) := by
  have hder : HasDerivAt (fun ws ↦ ((1 + y2) * ws - Dsy) / (Dsy - v2)) _ ws :=
    (((hasDerivAt_id' _).const_mul (1 + y2)).sub_const Dsy).div_const (Dsy - v2)
  rw [hder.deriv]
  ring

/-- At fixed Dsy, ws and y2, the derivative of the inferred κ with respect to the in-plane reading v2 is kinv/(Dsy − v2). -/
theorem inferred_kappa_deriv_in_plane_reading (Dsy y2 v2 ws kinv : ℝ) (hDsy : 0 < Dsy) (hy2 : 0 < y2) (hv2 : 0 < v2) (hws : 0 < ws)
    (hne : Dsy - v2 ≠ 0) (ekinv : kinv = ((1 + y2) * ws - Dsy) / (Dsy - v2)) :
    deriv (fun v2 ↦ ((1 + y2) * ws - Dsy) / (Dsy - v2)) v2 = kinv / (Dsy - v2) := by
  subst ekinv
  have hder : HasDerivAt (fun v2 ↦ ((1 + y2) * ws - Dsy) / (Dsy - v2)) _ v2 :=
    (hasDerivAt_const _ ((1 + y2) * ws - Dsy)).fun_div ((hasDerivAt_id' _).const_sub Dsy) hne
  rw [hder.deriv]
  field_simp
  ring

/-- At fixed v2, ws and y2, the derivative of the inferred κ with respect to the expansion mismatch Dsy is −(1 + kinv)/(Dsy − v2). -/
theorem inferred_kappa_deriv_expansion_mismatch (Dsy y2 v2 ws kinv : ℝ) (hDsy : 0 < Dsy) (hy2 : 0 < y2) (hv2 : 0 < v2) (hws : 0 < ws)
    (hne : Dsy - v2 ≠ 0) (ekinv : kinv = ((1 + y2) * ws - Dsy) / (Dsy - v2)) :
    deriv (fun Dsy ↦ ((1 + y2) * ws - Dsy) / (Dsy - v2)) Dsy = (-(1 + kinv)) / (Dsy - v2) := by
  subst ekinv
  have hder : HasDerivAt (fun Dsy ↦ ((1 + y2) * ws - Dsy) / (Dsy - v2)) _ Dsy :=
    ((hasDerivAt_id' _).const_sub ((1 + y2) * ws)).fun_div ((hasDerivAt_id' _).sub_const v2) hne
  rw [hder.deriv]
  field_simp
  ring

/-- The core's Poisson ratio ksy/(2 + ksy), where ksy here is its positive Poisson factor, has derivative 2/(2 + ksy)² with respect to that factor. -/
theorem poisson_ratio_deriv_poisson_factor (ksy : ℝ) (hksy : 0 < ksy) :
    deriv (fun ksy ↦ ksy / (2 + ksy)) ksy = 2 / (2 + ksy) ^ 2 := by
  have hder : HasDerivAt (fun ksy ↦ ksy / (2 + ksy)) _ ksy :=
    (hasDerivAt_id' _).fun_div ((hasDerivAt_id' _).const_add 2) (by positivity)
  rw [hder.deriv]
  ring

/-- For the core's Young's modulus in units of copper's biaxial modulus, Esy = 2·msy/(2 + ksy + msy·kcs), the relative sensitivity (msy/Esy)·∂Esy/∂msy at fixed ksy = κ and kcs is 1 − msy·kcs/(2 + ksy + msy·kcs). -/
theorem young_modulus_relative_sensitivity_to_modulus_ratio (msy ksy kcs Esy : ℝ) (hmsy : 0 < msy) (hksy : 0 < ksy) (hkcs : 0 < kcs)
    (eEsy : Esy = 2 * msy / (2 + ksy + msy * kcs)) :
    msy * deriv (fun msy ↦ 2 * msy / (2 + ksy + msy * kcs)) msy / Esy = 1 - msy * kcs / (2 + ksy + msy * kcs) := by
  subst eEsy
  have hder : HasDerivAt (fun msy ↦ 2 * msy / (2 + ksy + msy * kcs)) _ msy :=
    ((hasDerivAt_id' _).const_mul 2).fun_div (((hasDerivAt_id' _).mul_const kcs).const_add (2 + ksy)) (by positivity)
  rw [hder.deriv]
  field_simp

/-- At fixed msy and kcs, the derivative of the scaled Young's modulus Esy with respect to ksy = κ, divided by Esy, is −1/(2 + ksy + msy·kcs). -/
theorem young_modulus_log_deriv_kappa (msy ksy kcs Esy : ℝ) (hmsy : 0 < msy) (hksy : 0 < ksy) (hkcs : 0 < kcs)
    (eEsy : Esy = 2 * msy / (2 + ksy + msy * kcs)) :
    deriv (fun ksy ↦ 2 * msy / (2 + ksy + msy * kcs)) ksy / Esy = (-1) / (2 + ksy + msy * kcs) := by
  subst eEsy
  have hder : HasDerivAt (fun ksy ↦ 2 * msy / (2 + ksy + msy * kcs)) _ ksy :=
    (hasDerivAt_const _ (2 * msy)).fun_div (((hasDerivAt_id' _).const_add 2).add_const (msy * kcs)) (by positivity)
  rw [hder.deriv]
  field_simp
  ring

/-- At fixed Dsy and xs, the in-plane excess coefficient uS = Dsy/(1 + xs/msy) varies with the biaxial modulus ratio according to msy·∂uS/∂msy = uS·(1 − 1/gS). -/
theorem in_plane_expansion_sensitivity_to_modulus_ratio (xs Dsy msy gS uS : ℝ) (hxs : 0 < xs) (hDsy : 0 < Dsy) (hmsy : 0 < msy)
    (egS : gS = 1 + xs / msy) (euS : uS = Dsy / gS) :
    msy * deriv (fun msy ↦ Dsy / (1 + xs / msy)) msy = uS * (1 - 1 / gS) := by
  subst euS egS
  have hder : HasDerivAt (fun msy ↦ Dsy / (1 + xs / msy)) _ msy :=
    (hasDerivAt_const _ Dsy).fun_div (((hasDerivAt_const _ xs).fun_div (hasDerivAt_id' _) (by positivity)).const_add 1) (by positivity)
  rw [hder.deriv]
  field_simp
  ring

/-- At fixed Dsy, xs and ksy = κ, the thickness excess coefficient w varies with the biaxial modulus ratio according to msy·∂w/∂msy = −ksy·uS·(1 − 1/gS)/(1 + xs). -/
theorem thickness_expansion_sensitivity_to_modulus_ratio (xs Dsy msy ksy gS uS : ℝ) (hxs : 0 < xs) (hDsy : 0 < Dsy) (hmsy : 0 < msy)
    (hksy : 0 < ksy) (egS : gS = 1 + xs / msy) (euS : uS = Dsy / gS) :
    msy * deriv (fun msy ↦ (Dsy + ksy * (Dsy - Dsy / (1 + xs / msy))) / (1 + xs)) msy = (-ksy) * uS * (1 - 1 / gS) / (1 + xs) := by
  subst euS egS
  have hder : HasDerivAt (fun msy ↦ (Dsy + ksy * (Dsy - Dsy / (1 + xs / msy))) / (1 + xs)) _ msy :=
    (((((hasDerivAt_const _ Dsy).fun_div (((hasDerivAt_const _ xs).fun_div (hasDerivAt_id' _) (by positivity)).const_add 1) (by positivity)).const_sub Dsy).const_mul ksy).const_add Dsy).div_const (1 + xs)
  rw [hder.deriv]
  field_simp
  ring

end ResinCoreConstantsFromTheThermal
